import Mathlib

/-!
# Angular momentum ladder elements and characteristic polynomials for j = 3/2 and spin 1

Hermitian operators Jx, Jy, Jz on a finite-dimensional space obey [Jx, Jy] = iħJz and its cyclic permutations; J± = Jx ± iJy. In a multiplet, Jz has eigenvalues ħm with largest value ħj, and J² = ħ²j(j + 1). With Condon–Shortley phases, J+ links m to m + 1 with element ħa(m), where a(m)² = (j − m)(j + m + 1). In the ladder identities, x is a value of m; in the characteristic polynomials, it is the eigenvalue variable.

The last theorem concerns a spin-1 model of Ni²⁺ in MgO, compressed along z, in a magnetic field B along the x axis: H = d0(Sz² − 2/3) + b0·Sx. Here S = J/ħ, d0 is the stress-induced zero-field splitting energy, and b0 = gμB·B is the Zeeman energy (g-factor g, Bohr magneton μB).
-/

open Real

namespace AngularMomentumLadderElementsAndCharacteristic

/-- With x the lowest value of m, the expressions j(j + 1) and x(x − 1) for J²/ħ² at the top and bottom of the ladder differ by (j + x)(j − x + 1). -/
theorem top_minus_bottom_casimir_factorises (j x : ℝ) :
    j * (j + 1) - x * (x - 1) = (j + x) * (j - x + 1) := by
  ring

/-- The expression j(j + 1) − m(m + 1) for the squared norm of J+|j m⟩/ħ factorises as (j − m)(j + m + 1). -/
theorem raising_norm_sq_factorises (j m : ℝ) :
    j * (j + 1) - m * (m + 1) = (j - m) * (j + m + 1) := by
  ring

/-- The expression j(j + 1) − m(m − 1) for the squared norm of J−|j m⟩/ħ factorises as (j + m)(j − m + 1). -/
theorem lowering_norm_sq_factorises (j m : ℝ) :
    j * (j + 1) - m * (m - 1) = (j + m) * (j - m + 1) := by
  ring

/-- The squared links read the same from either end of the ladder: a(−x − 1)² = a(x)². -/
theorem link_sq_reflection_symmetric (j x : ℝ) :
    (j - ((-x) - 1)) * (j + ((-x) - 1) + 1) = (j - x) * (j + x + 1) := by
  ring

/-- The difference a(x − 1)² − a(x)², which is the diagonal element of [J+, J−]/ħ² at m = x, equals 2x. -/
theorem ladder_commutator_diagonal_eq_two_m (j x : ℝ) :
    (j - (x - 1)) * (j + (x - 1) + 1) - (j - x) * (j + x + 1) = 2 * x := by
  ring

/-- The sum [a(x − 1)² + a(x)²]/2 + x², which is the diagonal element of [(J+J− + J−J+)/2 + Jz²]/ħ² at m = x, equals j(j + 1) for every x. -/
theorem casimir_diagonal_eq_j_mul_j_add_one (j x : ℝ) :
    ((j - (x - 1)) * (j + (x - 1) + 1) + (j - x) * (j + x + 1)) / 2 + x ^ 2 = j * (j + 1) := by
  ring

/-- For j = 3/2, the characteristic polynomial of Jz/ħ, the product of x − m over m = ±1/2, ±3/2, expands to x⁴ − (5/2)x² + 9/16. -/
theorem spin_three_halves_jz_charpoly_expands (x : ℝ) :
    (x + 3 / 2) * (x + 1 / 2) * (x - 1 / 2) * (x - 3 / 2) = x ^ 4 - 5 / 2 * x ^ 2 + 9 / 16 := by
  ring

/-- The polynomial x⁴ − (5/2)x² + 9/16, which is det(x − Jx/ħ) for j = 3/2, factorises as (x² − 1/4)(x² − 9/4). -/
theorem spin_three_halves_jx_charpoly_factorises (x : ℝ) :
    x ^ 4 - 5 / 2 * x ^ 2 + 9 / 16 = (x ^ 2 - 1 / 4) * (x ^ 2 - 9 / 4) := by
  ring

/-- For positive d0 and b0, the cofactor expansion of det(x − H) for the spin-1 Hamiltonian equals the product of x − d0/3 and (x + d0/6)² − d0²/4 − b0². -/
theorem spin_one_hamiltonian_charpoly_factorises (x d0 b0 : ℝ) (hd0 : 0 < d0) (hb0 : 0 < b0) :
    (x - d0 / 3) * ((x + 2 * d0 / 3) * (x - d0 / 3) - (b0 / √2) ^ 2) - (b0 / √2) ^ 2 * (x - d0 / 3) = (x - d0 / 3) * ((x + d0 / 6) ^ 2 - d0 ^ 2 / 4 - b0 ^ 2) := by
  field_simp
  rw [Real.sq_sqrt (by positivity)]
  ring

end AngularMomentumLadderElementsAndCharacteristic
